import Mathlib

/-!
# Film growth in a trench with a consumed inhibitor

A film grows on the walls of a trench of depth d and width b. Precursor and inhibitor diffuse in from the mouth in steady state; uptake by the floor is neglected. Growth is proportional to c/(1 + K·I), with c and I the precursor and inhibitor densities, and the walls consume inhibitor in proportion to I. At the mouth K·I is ka, and th = ka/(1 + ka).

The depth below the mouth divided by d is x. The squared Thiele moduli are ep·p1 (precursor, at the inhibited mouth rate) and ep·a1 (inhibitor), with ep a common scale. To first order, each density relative to the mouth is 1 minus its squared modulus times x − x²/2.

Molecules collide only with the walls, with diffusivity 2/3·b·vb for the inhibitor's mean thermal speed vb. The reaction probability of the precursor on the uninhibited surface is s1; the inhibitor's consumption probability is s2.
-/

open Real

namespace FilmGrowthInATrenchWith

/-- The growth rate at depth x relative to the mouth, formed from the first-order density profiles, has the derivative (th·a1 − p1)·(x − x²/2) with respect to ep at ep = 0. -/
theorem deriv_relative_growth_rate_at_zero_thiele_scale (x a1 p1 th : ℝ) (hx : 0 < x) (ha1 : 0 < a1) (hp1 : 0 < p1) (hth : 0 < th)
    (hne : 1 - th * 0 * a1 * (x - x ^ 2 / 2) ≠ 0) :
    deriv (fun ep ↦ (1 - ep * p1 * (x - x ^ 2 / 2)) / (1 - th * ep * a1 * (x - x ^ 2 / 2))) 0 = (th * a1 - p1) * (x - x ^ 2 / 2) := by
  have hder : HasDerivAt (fun ep ↦ (1 - ep * p1 * (x - x ^ 2 / 2)) / (1 - th * ep * a1 * (x - x ^ 2 / 2))) _ 0 :=
    ((((hasDerivAt_id' _).mul_const p1).mul_const (x - x ^ 2 / 2)).const_sub 1).fun_div (((((hasDerivAt_id' _).const_mul th).mul_const a1).mul_const (x - x ^ 2 / 2)).const_sub 1) (by positivity)
  rw [hder.deriv]
  ring

/-- With the wall rate constant s2·vb/4 and the diffusivity 2/3·b·vb, the squared Thiele modulus of the inhibitor is 3/4·s2·(d/b)². The thermal speed cancels. -/
theorem inhibitor_thiele_modulus_sq_eq_probability_mul_aspect_ratio_sq (d b vb s2 : ℝ) (hd : 0 < d) (hb : 0 < b) (hvb : 0 < vb) (hs2 : 0 < s2) :
    2 * (s2 * vb / 4) * d ^ 2 / (2 / 3 * b * vb * b) = 3 / 4 * s2 * (d / b) ^ 2 := by
  field_simp

/-- The first-order relative lead of growth at the bottom over growth at the mouth, half the difference between th times the inhibitor's squared Thiele modulus and that of the precursor, equals 3/8·(d/b)²·(ka·s2 − s1)/(1 + ka). -/
theorem bottom_lead_eq_in_reaction_probabilities (d b ka s1 s2 : ℝ) (hd : 0 < d) (hb : 0 < b) (hka : 0 < ka) (hs1 : 0 < s1) (hs2 : 0 < s2) :
    (ka / (1 + ka) * 3 / 4 * s2 * (d / b) ^ 2 - 3 / 4 * s1 * (d / b) ^ 2 / (1 + ka)) / 2 = 3 / 8 * (d / b) ^ 2 * (ka * s2 - s1) / (1 + ka) := by
  ring

/-- The factor (ka·s2 − s1)/(1 + ka) of the bottom lead has the derivative (s2 + s1)/(1 + ka)² with respect to ka. -/
theorem deriv_bottom_lead_factor_wrt_inhibition_strength (ka s1 s2 : ℝ) (hka : 0 < ka) (hs1 : 0 < s1) (hs2 : 0 < s2) :
    deriv (fun ka ↦ (ka * s2 - s1) / (1 + ka)) ka = (s2 + s1) / (1 + ka) ^ 2 := by
  have hder : HasDerivAt (fun ka ↦ (ka * s2 - s1) / (1 + ka)) _ ka :=
    (((hasDerivAt_id' _).mul_const s2).sub_const s1).fun_div ((hasDerivAt_id' _).const_add 1) (by positivity)
  rw [hder.deriv]
  ring

end FilmGrowthInATrenchWith
